import Mathlib

/-!
# Pad pressure under a height wave on a polished silicon wafer

A (001) silicon wafer with front height aa·cos(qq·x) (amplitude aa, wavenumber qq, position x) is pushed by uniform back pressure PP into complete contact with a polishing pad. The wafer is a Kirchhoff plate with thickness hh, effective modulus MM, rigidity DD = MM·hh³/12 and bending stiffness per area BB = DD·qq⁴. Further, c11 and c12 are cubic elastic constants, and z is the strain normal to the plate divided by the bending strain along the wavevector.

The pad pressure is the stiffness kk times the local compression, which is deflection plus front height. Force balance gives the pressure amplitude δp = aa·kk·TT, with TT = BB/(kk + BB).

Polishing follows Preston's law: the removal rate is KV times the pressure, where KV is Preston's coefficient times the sliding speed. After time tt, the mean depth removed is KV·PP·tt.
-/

open Real

namespace PadPressureUnderAHeightWave

/-- The part of the elastic energy density that depends on the strain normal to the plate, c11·z²/2 + c12·z per squared bending strain, is stationary at the strain ratio z = −c12/c11. -/
theorem elastic_energy_stationary_in_normal_strain (c11 c12 : ℝ) (hc11 : 0 < c11) (hc12 : 0 < c12) :
    deriv (fun z ↦ c11 * z ^ 2 / 2 + c12 * z) ((-c12) / c11) = 0 := by
  have hder : HasDerivAt (fun z ↦ c11 * z ^ 2 / 2 + c12 * z) _ ((-c12) / c11) :=
    ((((hasDerivAt_id' _).fun_pow 2).const_mul c11).div_const 2).fun_add ((hasDerivAt_id' _).const_mul c12)
  rw [hder.deriv]
  grind

/-- For the deflection PP/kk − aa·kk/(kk + DD·qq⁴)·cos(qq·x), the pad pressure equals the back pressure PP plus a cosine in phase with the height wave, of amplitude aa·kk·DD·qq⁴/(kk + DD·qq⁴). -/
theorem pad_pressure_eq_back_pressure_plus_cosine (x aa kk DD qq PP : ℝ) (hx : 0 < x) (haa : 0 < aa) (hkk : 0 < kk) (hDD : 0 < DD)
    (hqq : 0 < qq) (hPP : 0 < PP) :
    kk * (PP / kk - aa * kk / (kk + DD * qq ^ 4) * cos (qq * x) + aa * cos (qq * x)) = PP + aa * kk * DD * qq ^ 4 / (kk + DD * qq ^ 4) * cos (qq * x) := by
  field_simp
  ring

/-- The reciprocal of the combined stiffness kk·BB/(kk + BB) is the sum of the pad compliance 1/kk and the bending compliance 1/BB, as for springs in series. -/
theorem pad_and_wafer_compliances_add (kk BB : ℝ) (hkk : 0 < kk) (hBB : 0 < BB) :
    (kk + BB) / (kk * BB) = 1 / kk + 1 / BB := by
  field_simp
  ring

/-- At fixed height amplitude and bending stiffness, the pressure amplitude δp = aa·kk·BB/(kk + BB) has the logarithmic sensitivity kk·∂(ln δp)/∂kk = BB/(kk + BB) to the pad stiffness. -/
theorem pressure_amplitude_log_sensitivity_to_pad_stiffness (aa kk BB : ℝ) (haa : 0 < aa) (hkk : 0 < kk) (hBB : 0 < BB) :
    kk * deriv (fun kk ↦ log (aa * kk * BB / (kk + BB))) kk = BB / (kk + BB) := by
  have hder : HasDerivAt (fun kk ↦ log (aa * kk * BB / (kk + BB))) _ kk :=
    ((((hasDerivAt_id' _).const_mul aa).mul_const BB).fun_div ((hasDerivAt_id' _).add_const BB) (by positivity)).log (by positivity)
  rw [hder.deriv]
  field_simp
  ring

/-- With BB = MM·hh³·qq⁴/12, the pressure amplitude per unit height amplitude, δp/aa = kk·BB/(kk + BB), has the logarithmic sensitivity MM·∂ln(δp/aa)/∂MM = kk/(kk + BB) to the wafer's modulus. -/
theorem pressure_amplitude_log_sensitivity_to_modulus (kk qq hh MM : ℝ) (hkk : 0 < kk) (hqq : 0 < qq) (hhh : 0 < hh) (hMM : 0 < MM) :
    MM * deriv (fun MM ↦ log (kk * MM * hh ^ 3 * qq ^ 4 / 12 / (kk + MM * hh ^ 3 * qq ^ 4 / 12))) MM = kk / (kk + MM * hh ^ 3 * qq ^ 4 / 12) := by
  have hder : HasDerivAt (fun MM ↦ log (kk * MM * hh ^ 3 * qq ^ 4 / 12 / (kk + MM * hh ^ 3 * qq ^ 4 / 12))) _ MM :=
    ((((((hasDerivAt_id' _).const_mul kk).mul_const (hh ^ 3)).mul_const (qq ^ 4)).div_const 12).fun_div (((((hasDerivAt_id' _).mul_const (hh ^ 3)).mul_const (qq ^ 4)).div_const 12).const_add kk) (by positivity)).log (by positivity)
  rw [hder.deriv]
  field_simp
  ring

/-- The height amplitude aa·exp(−kk·TT·ℓ/PP), with mean depth removed ℓ = KV·PP·tt, has the time derivative −KV·kk·TT·aa·exp(−kk·TT·KV·tt), which does not contain the back pressure. -/
theorem height_amplitude_decay_rate_under_polishing (aa kk PP tt KV TT : ℝ) (haa : 0 < aa) (hkk : 0 < kk) (hPP : 0 < PP) (htt : 0 < tt)
    (hKV : 0 < KV) (hTT : 0 < TT) :
    deriv (fun tt ↦ aa * exp ((-kk) * TT * (KV * PP * tt) / PP)) tt = (-KV) * kk * TT * aa * exp ((-kk) * TT * KV * tt) := by
  have hder : HasDerivAt (fun tt ↦ aa * exp ((-kk) * TT * (KV * PP * tt) / PP)) _ tt :=
    ((((hasDerivAt_id' _).const_mul (KV * PP)).const_mul ((-kk) * TT)).div_const PP).exp.const_mul aa
  rw [hder.deriv]
  field_simp

end PadPressureUnderAHeightWave
